import Mathlib

/-!
# Threshold-voltage variability and minimum work-function metal thickness

Assume a gate with work-function metal of thickness τ has threshold voltage V∞ + ΔV·exp(−τ/B), where the thick-film value V∞, amplitude ΔV and decay length B are the same for all gates. The only source of variation is the thickness, with mean x and standard deviation w, independent of x. For w ≪ B, linearizing gives the threshold standard deviation as |ΔV|·w times the magnitude of the slope of exp(−x/B) with respect to x. Requiring this not to exceed a limit s gives the linear bound x ≥ B·ln(A/B), where A is the length |ΔV|·w/s, the decay length at which the bound vanishes. The first theorem differentiates with respect to the mean thickness x, the second with respect to the decay length B at fixed A. In the theorems, log is the natural logarithm.
-/

open Real

namespace ThresholdVoltageVariabilityAndMinimumWork

/-- For positive x, B and w, minus the derivative of exp(−x/B) with respect to the mean thickness x, multiplied by the thickness standard deviation w, equals (w/B)·exp(−x/B). This is the linearized expression for the threshold standard deviation in units of |ΔV|. -/
theorem decay_slope_times_thickness_spread (x B w : ℝ) (hx : 0 < x) (hB : 0 < B) (hw : 0 < w) :
    (-deriv (fun x ↦ exp ((-x) / B)) x) * w = w / B * exp ((-x) / B) := by
  have hder : HasDerivAt (fun x ↦ exp ((-x) / B)) _ x :=
    ((hasDerivAt_id' _).fun_neg.div_const B).exp
  rw [hder.deriv]
  ring

/-- For positive lengths A and B, the derivative of the linear thickness bound B·ln(A/B) with respect to the decay length B is ln(A/B) − 1. -/
theorem deriv_linear_thickness_bound_wrt_decay_length (A B : ℝ) (hA : 0 < A) (hB : 0 < B) :
    deriv (fun B ↦ B * log (A / B)) B = log (A / B) - 1 := by
  have hder : HasDerivAt (fun B ↦ B * log (A / B)) _ B :=
    (hasDerivAt_id' _).fun_mul (((hasDerivAt_const _ A).fun_div (hasDerivAt_id' _) (by positivity)).log (by positivity))
  rw [hder.deriv]
  field_simp
  ring

end ThresholdVoltageVariabilityAndMinimumWork
